import Mathlib

/-!
# Transmittance and contrast gain of a bleaching contrast-enhancement layer

A bleachable layer of thickness d on a photoresist obeys Dill's equations, with bleachable absorption coefficient A, bleaching rate constant C and no non-bleachable absorption. The light is monochromatic, with no backward wave; the absorber neither diffuses nor reacts in the dark. E is the dose entering the initially unbleached layer, and Eₜ the dose entering the resist.

The symbols are a = Ad, the scaled incident dose x = CE, the scaled transmitted dose U = CEₜ, the instantaneous transmittance Tr = dU/dx, and the local log-contrast gain G = d ln Eₜ/d ln E = x·Tr/U. The expressions U = ln[1 + exp(−a)(exp(x) − 1)] and Tr = 1/[1 + (exp(a) − 1)exp(−x)] follow from Dill's equations and are taken as given. H abbreviates 1/[(2 − exp(−a)) ln(2 − exp(−a))]. Both x and a are positive, and denominators are assumed nonzero.
-/

open Real

namespace TransmittanceAndContrastGainOfA

/-- The derivative of the transmittance Tr with respect to the scaled incident dose x equals Tr(1 − Tr). -/
theorem transmittance_obeys_logistic_equation (x a Tr : ℝ) (hx : 0 < x) (ha : 0 < a) (hne : 1 + (exp a - 1) * exp (-x) ≠ 0)
    (eTr : Tr = 1 / (1 + (exp a - 1) * exp (-x))) :
    deriv (fun x ↦ 1 / (1 + (exp a - 1) * exp (-x))) x = Tr * (1 - Tr) := by
  subst eTr
  have hder : HasDerivAt (fun x ↦ 1 / (1 + (exp a - 1) * exp (-x))) _ x :=
    (hasDerivAt_const _ 1).fun_div (((hasDerivAt_id' _).fun_neg.exp.const_mul (exp a - 1)).const_add 1) hne
  rw [hder.deriv]
  field_simp
  ring

/-- The gain G = x·Tr/U equals x·exp(x − a) divided by [1 + exp(−a)(exp(x) − 1)]·U. -/
theorem contrast_gain_closed_form (x a Tr U G : ℝ) (hx : 0 < x) (ha : 0 < a) (hne : 1 + (exp a - 1) * exp (-x) ≠ 0)
    (hne1 : U ≠ 0) (hne2 : (1 + exp (-a) * (exp x - 1)) * U ≠ 0)
    (eTr : Tr = 1 / (1 + (exp a - 1) * exp (-x))) (eU : U = log (1 + exp (-a) * (exp x - 1)))
    (eG : G = x * Tr / U) :
    G = x * exp (x - a) / ((1 + exp (-a) * (exp x - 1)) * U) := by
  subst eG eU eTr
  simp only [Real.exp_add, Real.exp_sub, Real.exp_neg]
  field_simp
  ring

/-- At the dose x = a, that is CE = Ad, the gain x·Tr/U equals a·H = a/[(2 − exp(−a)) ln(2 − exp(−a))]. -/
theorem contrast_gain_at_scaled_dose_eq_optical_thickness (a H : ℝ) (ha : 0 < a) (hne : (2 - exp (-a)) * log (2 - exp (-a)) ≠ 0)
    (hne1 : log (1 + exp (-a) * (exp a - 1)) ≠ 0) (hne2 : 1 + (exp a - 1) * exp (-a) ≠ 0)
    (eH : H = 1 / ((2 - exp (-a)) * log (2 - exp (-a)))) :
    a * (1 / (1 + (exp a - 1) * exp (-a))) / log (1 + exp (-a) * (exp a - 1)) = a * H := by
  subst eH
  simp only [Real.exp_add, Real.exp_sub, Real.exp_neg]
  field_simp
  ring

end TransmittanceAndContrastGainOfA
